import Mathlib

/-!
# Leakage of a memory cell with a random threshold voltage

An unselected memory cell at fixed gate, source and drain voltages has threshold voltage x and leaks the current I(x) = I₀·exp(−x/w). Here w is the subthreshold slope voltage per factor of e, I₀ is the current at x = 0, and the law is assumed to hold at every threshold. The threshold is random, with mean mu and standard deviation sg. Two distributions are considered. The first is Gaussian, with density proportional to exp(−(x − mu)²/(2·sg²)). The second has two equally likely levels, mu − sg and mu + sg, whose currents relative to I(mu) are exp(sg/w) and exp(−sg/w), respectively. The theorems take mu, sg and w to be positive.
-/

open Real

namespace LeakageOfAMemoryCellWith

/-- The exponent of the leakage current times the Gaussian threshold density equals the constant −mu/w + sg²/(2·w²) plus the exponent of a Gaussian in x with the same standard deviation sg, centred at mu − sg²/w. -/
theorem leakage_times_gaussian_exponent_complete_square (x mu sg w : ℝ) (hmu : 0 < mu) (hsg : 0 < sg) (hw : 0 < w) :
    (-x) / w - (x - mu) ^ 2 / (2 * sg ^ 2) = (-mu) / w + sg ^ 2 / (2 * w ^ 2) - (x - mu + sg ^ 2 / w) ^ 2 / (2 * sg ^ 2) := by
  field_simp
  ring

/-- For two equally likely thresholds mu − sg and mu + sg, the mean threshold weighted by leakage current is mu − sg·tanh(sg/w). -/
theorem two_level_leakage_weighted_mean_threshold (mu sg w : ℝ) (hmu : 0 < mu) (hsg : 0 < sg) (hw : 0 < w) :
    ((mu - sg) * exp (sg / w) + (mu + sg) * exp ((-sg) / w)) / (exp (sg / w) + exp ((-sg) / w)) = mu - sg * tanh (sg / w) := by
  simp only [Real.sinh_eq, Real.cosh_eq, Real.tanh_eq_sinh_div_cosh]
  field_simp
  ring

end LeakageOfAMemoryCellWith
